import Mathlib

/-!
# Finite-size correction to the charging free energy of an ion in a periodic dielectric cell

A point charge q sits at the centre of a spherical cavity (radius r, relative permittivity 1) in a linear dielectric (relative permittivity ep), in a periodic cubic cell of edge L > 2r with a uniform neutralizing background. In units of q/(4πε₀), the empty-cell potential at distance s is ψ = ψₛ + h, with spherical part ψₛ = 1/s + w/L + 2πs²/(3L³) and anisotropic part h; w is the cubic lattice's Ewald constant (about −2.837). At a point of the cavity surface, aw is ψₛ and hh is h. Further, x = 4πr³/(3L³) is the cavity's volume fraction, kk = q²/(4πε₀), and n indexes cubic shells of periodic images. The periodic charging free energy, referred to the empty cell, is −(kk/2)(1 − 1/ep)[1/r + w/L + 4πr²/(3L³) − 16π²r⁵/(45L⁶)] plus a remainder due to h. The theorems check algebraic steps.
-/

open Real

namespace FiniteSizeCorrectionToTheCharging

/-- In the spherical part of the field-energy integral over the solvent, the surface term (1 − x)(1/r + w/L + x/(2r)) and the cavity-volume term 3x/(2r) + xw/L + 3x²/(10r) add up to 1/r + w/L + x/r − x²/(5r). -/
theorem surface_and_cavity_volume_terms_sum (r L x w : ℝ) (hr : 0 < r) (hL : 0 < L) (hx : 0 < x) :
    (1 - x) * (1 / r + w / L + x / (2 * r)) + 3 * x / (2 * r) + x * w / L + 3 * x ^ 2 / (10 * r) = 1 / r + w / L + x / r - x ^ 2 / (5 * r) := by
  ring

/-- The auxiliary potential defined as ψₛ + h/ep − (1 − 1/ep)ψₛ(r) inside the cavity and ψ/ep outside takes the same value from both sides at the cavity surface. -/
theorem auxiliary_potential_matches_at_cavity_surface (ep aw hh : ℝ) (hep : 0 < ep) (haw : 0 < aw) :
    aw + hh / ep - (1 - 1 / ep) * aw = (aw + hh) / ep := by
  ring

/-- The difference (2n + 1)³ − (2n − 1)³, which for a positive integer n counts the periodic images in the n-th cubic shell, equals 24n² + 2. -/
theorem cubic_image_shell_count (n : ℝ) (hn : 0 < n) :
    (2 * n + 1) ^ 3 - (2 * n - 1) ^ 3 = 24 * n ^ 2 + 2 := by
  ring

/-- Adding the self-energy kk·w/(2L) to the periodic charging free energy, taken without its remainder, and subtracting the Born free energy −kk(1 − 1/ep)/(2r) leaves the screened self-energy kk·w/(2·ep·L) plus the cavity terms −(kk/2)(1 − 1/ep)[4πr²/(3L³) − 16π²r⁵/(45L⁶)]. -/
theorem finite_size_error_with_self_term (r L ep kk w : ℝ) (hr : 0 < r) (hL : 0 < L) (hep : 0 < ep) (hkk : 0 < kk) :
    (-kk) / 2 * (1 - 1 / ep) * (1 / r + w / L + 4 * π * r ^ 2 / (3 * L ^ 3) - 16 * π ^ 2 * r ^ 5 / (45 * L ^ 6)) + kk * w / (2 * L) + kk * (1 - 1 / ep) / (2 * r) = kk * w / (2 * ep * L) - kk * (1 - 1 / ep) / 2 * (4 * π * r ^ 2 / (3 * L ^ 3) - 16 * π ^ 2 * r ^ 5 / (45 * L ^ 6)) := by
  ring

end FiniteSizeCorrectionToTheCharging
